import Mathlib

/-!
# Two-mode identities for the Jensen bound on the integrated autocorrelation time

Consider a stationary, irreducible, aperiodic Markov chain on a finite state space, and assume that it also obeys detailed balance. The normalised autocorrelation function of an observable A with positive variance is then a weighted average ρ(t) = Σₖ wₖ λₖᵗ over eigenmodes, each with a positive rate 1 − λₖ. For the integrated autocorrelation time τ_A = 1/2 + Σ_{t≥1} ρ(t), the quantity τ_A + 1/2 is the weighted mean of the inverse rates. Its lower bound τ_B = 1/(1 − ρ(1)) − 1/2 makes τ_B + 1/2 the inverse of the weighted mean rate.

Here two modes contribute, with weights w and 1 − w. Their rates are x1 and x2, and xb = w·x1 + (1 − w)·x2 is the mean rate. In the second theorem, x is the ratio x2/x1, so the second rate is x·x1.
-/

open Real

namespace TwoModeIdentitiesForTheJensen

/-- For two modes, the weighted mean of the inverse rates minus the inverse of the mean rate xb equals the weighted mean of (rate − xb)²/rate, divided by xb². -/
theorem mean_inverse_rate_sub_inverse_mean_rate_two_modes (x1 x2 w xb : ℝ) (hx1 : 0 < x1) (hx2 : 0 < x2) (hw : 0 < w) (hne : xb ≠ 0)
    (hne1 : xb ^ 2 ≠ 0) (exb : xb = w * x1 + (1 - w) * x2) :
    w / x1 + (1 - w) / x2 - 1 / xb = (w * (x1 - xb) ^ 2 / x1 + (1 - w) * (x2 - xb) ^ 2 / x2) / xb ^ 2 := by
  subst exb
  field_simp
  ring

/-- For two modes with rates x1 and x·x1 and weights w and 1 − w, the mean inverse rate times the mean rate equals 1 + w(1 − w)(x − 1)²/x. This product represents the ratio (τ_A + 1/2)/(τ_B + 1/2). -/
theorem mean_inverse_rate_mul_mean_rate_two_modes (x x1 w : ℝ) (hx : 0 < x) (hx1 : 0 < x1) (hw : 0 < w) :
    (w / x1 + (1 - w) / (x * x1)) * (w * x1 + (1 - w) * x * x1) = 1 + w * (1 - w) * (x - 1) ^ 2 / x := by
  field_simp
  ring

end TwoModeIdentitiesForTheJensen
